import Mathlib

/-!
# Population shifts in a three-level transmon correlated with a defect

A transmon with levels |0⟩, |1⟩, |2⟩ decays at zero temperature, from 2 to 1 at rate 2Γ and from 1 to 0 at rate Γ. A static defect with equally likely states |+⟩, |−⟩ sets Γ to Γ₊ or Γ₋. After time t, with η = exp(−Γt), level 0 is unchanged and level 2 has evolved into populations (1 − η)², 2η(1 − η), η² of levels 0, 1, 2. The initial joint state is ½(ρ + X) ⊗ |+⟩⟨+| + ½(ρ − X) ⊗ |−⟩⟨−|, with transmon state ρ and correlation X = ε(|2⟩⟨2| − |0⟩⟨0|). The correlation shifts the final population of level k by Δₖ: ε/2 times that level's population above for Γ₊ minus that for Γ₋. The theorems factor these expressions for Δₖ/ε. In them, xa is η₊ = exp(−Γ₊t) and xb is η₋ = exp(−Γ₋t), both positive.
-/

open Real

namespace PopulationShiftsInAThreeLevel

/-- The shift of the level-0 population per unit ε, Δ₀/ε = [(1 − η₊)² − (1 − η₋)²]/2, equals (η₋ − η₊)(2 − η₊ − η₋)/2. -/
theorem level_zero_population_shift_factored (xa xb : ℝ) (hxa : 0 < xa) (hxb : 0 < xb) :
    ((1 - xa) ^ 2 - (1 - xb) ^ 2) / 2 = (xb - xa) * (2 - xa - xb) / 2 := by
  ring

/-- The shift of the level-1 population per unit ε, Δ₁/ε = [2η₊(1 − η₊) − 2η₋(1 − η₋)]/2, equals (η₋ − η₊)(η₊ + η₋ − 1). -/
theorem level_one_population_shift_factored (xa xb : ℝ) (hxa : 0 < xa) (hxb : 0 < xb) :
    (2 * xa * (1 - xa) - 2 * xb * (1 - xb)) / 2 = (xb - xa) * (xa + xb - 1) := by
  ring

/-- The shift of the level-2 population per unit ε, Δ₂/ε = (η₊² − η₋²)/2, equals −(η₋ − η₊)(η₊ + η₋)/2. -/
theorem level_two_population_shift_factored (xa xb : ℝ) (hxa : 0 < xa) (hxb : 0 < xb) :
    (xa ^ 2 - xb ^ 2) / 2 = (-(xb - xa)) * (xa + xb) / 2 := by
  ring

end PopulationShiftsInAThreeLevel
